import Mathlib

/-!
# Ion fluxes and concentration gradients in a gold trench filled from a sulfite bath

Gold is deposited on the bottom of a trench with passive walls by Au(SO₃)₂³⁻ + e⁻ → Au + 2 SO₃²⁻. The premises are steady state, Nernst–Planck transport and electroneutrality. Indices 1, 2, 3 denote the gold complex, sulfite and Na⁺ (charge numbers −3, −2, +1). D1, D2, D3 are their diffusion coefficients; c1, c2, c3s their local concentrations, with c3s = 3·c1+2·c2; dc1, dc2, dc3 the derivatives of these concentrations with respect to depth x. dphi is the x-derivative of the electrostatic potential, ft = F/(RT), and Nf is the moles of gold deposited per unit area and time. Fluxes are positive towards the bottom. Ss = 9·c1+4·c2+c3s is twice the ionic strength, and gs = −3+4·D1/D2. The theorems are algebraic identities at one depth, with the formulas for the gradients taken as given.
-/

open Real

namespace IonFluxesAndConcentrationGradientsIn

/-- With the given concentration and potential gradients, the Nernst–Planck flux of the gold complex equals the deposition rate Nf. -/
theorem gold_complex_flux_eq_deposition_rate (D1 D2 c1 c2 ft Nf c3s Ss gs dc1 dphi : ℝ) (hD1 : 0 < D1) (hD2 : 0 < D2) (hc1 : 0 < c1)
    (hc2 : 0 < c2) (hft : 0 < ft) (hNf : 0 < Nf) (ec3s : c3s = 3 * c1 + 2 * c2)
    (eSs : Ss = 9 * c1 + 4 * c2 + c3s) (egs : gs = D1 * ((-3) / D1 + 4 / D2))
    (edc1 : dc1 = Nf / D1 * ((-1) - 3 * gs * c1 / Ss))
    (edphi : dphi = (-gs) * Nf / (ft * D1 * Ss)) :
    (-D1) * (dc1 - 3 * ft * c1 * dphi) = Nf := by
  subst edphi edc1 egs eSs ec3s
  field_simp
  ring

/-- With the given concentration and potential gradients, the Nernst–Planck flux of sulfite equals −2·Nf: two ions move towards the mouth per gold atom deposited. -/
theorem sulfite_flux_eq_neg_two_mul_deposition_rate (D1 D2 c1 c2 ft Nf c3s Ss gs dc2 dphi : ℝ) (hD1 : 0 < D1) (hD2 : 0 < D2) (hc1 : 0 < c1)
    (hc2 : 0 < c2) (hft : 0 < ft) (hNf : 0 < Nf) (ec3s : c3s = 3 * c1 + 2 * c2)
    (eSs : Ss = 9 * c1 + 4 * c2 + c3s) (egs : gs = D1 * ((-3) / D1 + 4 / D2))
    (edc2 : dc2 = Nf / D1 * (2 * D1 / D2 - 2 * gs * c2 / Ss))
    (edphi : dphi = (-gs) * Nf / (ft * D1 * Ss)) :
    (-D2) * (dc2 - 2 * ft * c2 * dphi) = (-2) * Nf := by
  subst edphi edc2 egs eSs ec3s
  field_simp
  ring

/-- The given gradients satisfy dc3 = −ft·c3s·dphi, the condition that diffusion and migration of sodium cancel. -/
theorem sodium_diffusion_balances_migration (D1 D2 c1 c2 ft Nf c3s Ss gs dc3 dphi : ℝ) (hD1 : 0 < D1) (hD2 : 0 < D2) (hc1 : 0 < c1)
    (hc2 : 0 < c2) (hft : 0 < ft) (hNf : 0 < Nf) (ec3s : c3s = 3 * c1 + 2 * c2)
    (eSs : Ss = 9 * c1 + 4 * c2 + c3s) (egs : gs = D1 * ((-3) / D1 + 4 / D2))
    (edc3 : dc3 = Nf / D1 * (gs * c3s / Ss)) (edphi : dphi = (-gs) * Nf / (ft * D1 * Ss)) :
    dc3 = (-ft) * c3s * dphi := by
  subst edphi edc3 egs eSs ec3s
  field_simp

/-- The given concentration gradients satisfy 3·dc1 + 2·dc2 = dc3, the differentiated form of electroneutrality. -/
theorem gradients_preserve_electroneutrality (D1 D2 c1 c2 Nf c3s Ss gs dc1 dc2 dc3 : ℝ) (hD1 : 0 < D1) (hD2 : 0 < D2) (hc1 : 0 < c1)
    (hc2 : 0 < c2) (hNf : 0 < Nf) (ec3s : c3s = 3 * c1 + 2 * c2)
    (eSs : Ss = 9 * c1 + 4 * c2 + c3s) (egs : gs = D1 * ((-3) / D1 + 4 / D2))
    (edc1 : dc1 = Nf / D1 * ((-1) - 3 * gs * c1 / Ss))
    (edc2 : dc2 = Nf / D1 * (2 * D1 / D2 - 2 * gs * c2 / Ss))
    (edc3 : dc3 = Nf / D1 * (gs * c3s / Ss)) :
    3 * dc1 + 2 * dc2 = dc3 := by
  subst edc3 edc2 edc1 egs eSs ec3s
  field_simp
  ring

/-- With the given gradients, the migration and diffusion currents of the three ions, divided by the Faraday constant, add up to Nf. This corresponds to one electron per gold atom deposited. -/
theorem current_density_over_faraday_eq_deposition_rate (D1 D2 D3 c1 c2 ft Nf c3s Ss gs dc1 dc2 dc3 dphi : ℝ) (hD1 : 0 < D1) (hD2 : 0 < D2)
    (hD3 : 0 < D3) (hc1 : 0 < c1) (hc2 : 0 < c2) (hft : 0 < ft) (hNf : 0 < Nf)
    (ec3s : c3s = 3 * c1 + 2 * c2) (eSs : Ss = 9 * c1 + 4 * c2 + c3s)
    (egs : gs = D1 * ((-3) / D1 + 4 / D2)) (edc1 : dc1 = Nf / D1 * ((-1) - 3 * gs * c1 / Ss))
    (edc2 : dc2 = Nf / D1 * (2 * D1 / D2 - 2 * gs * c2 / Ss))
    (edc3 : dc3 = Nf / D1 * (gs * c3s / Ss)) (edphi : dphi = (-gs) * Nf / (ft * D1 * Ss)) :
    (-ft) * (9 * D1 * c1 + 4 * D2 * c2 + D3 * c3s) * dphi - ((-3) * D1 * dc1 - 2 * D2 * dc2 + D3 * dc3) = Nf := by
  subst edphi edc3 edc2 edc1 egs eSs ec3s
  field_simp
  ring

/-- The given concentration gradients of the three ions add up to −Nf·(1/D1 − 2/D2). -/
theorem total_concentration_gradient (D1 D2 c1 c2 Nf c3s Ss gs dc1 dc2 dc3 : ℝ) (hD1 : 0 < D1) (hD2 : 0 < D2) (hc1 : 0 < c1)
    (hc2 : 0 < c2) (hNf : 0 < Nf) (ec3s : c3s = 3 * c1 + 2 * c2)
    (eSs : Ss = 9 * c1 + 4 * c2 + c3s) (egs : gs = D1 * ((-3) / D1 + 4 / D2))
    (edc1 : dc1 = Nf / D1 * ((-1) - 3 * gs * c1 / Ss))
    (edc2 : dc2 = Nf / D1 * (2 * D1 / D2 - 2 * gs * c2 / Ss))
    (edc3 : dc3 = Nf / D1 * (gs * c3s / Ss)) :
    dc1 + dc2 + dc3 = (-Nf) * (1 / D1 - 2 / D2) := by
  subst edc3 edc2 edc1 egs eSs ec3s
  field_simp
  ring

/-- For D2 = 2·D1, the sulfite gradient divided by the gold complex gradient is −4/3. Both gradients are written out in full, and the latter is assumed nonzero. -/
theorem sulfite_to_gold_complex_gradient_ratio (D1 c1 c2 Nf : ℝ) (hD1 : 0 < D1) (hc1 : 0 < c1) (hc2 : 0 < c2) (hNf : 0 < Nf)
    (hne : Nf / D1 * ((-1) - 3 * (D1 * ((-3) / D1 + 4 / (2 * D1))) * c1 / (9 * c1 + 4 * c2 + (3 * c1 + 2 * c2))) ≠ 0) :
    Nf / D1 * (2 * D1 / (2 * D1) - 2 * (D1 * ((-3) / D1 + 4 / (2 * D1))) * c2 / (9 * c1 + 4 * c2 + (3 * c1 + 2 * c2))) / (Nf / D1 * ((-1) - 3 * (D1 * ((-3) / D1 + 4 / (2 * D1))) * c1 / (9 * c1 + 4 * c2 + (3 * c1 + 2 * c2)))) = (-4) / 3 := by
  grind

/-- For D2 = 2·D1, the sodium gradient divided by the gold complex gradient is 1/3. Both gradients are written out in full, and the latter is assumed nonzero. -/
theorem sodium_to_gold_complex_gradient_ratio (D1 c1 c2 Nf : ℝ) (hD1 : 0 < D1) (hc1 : 0 < c1) (hc2 : 0 < c2) (hNf : 0 < Nf)
    (hne : Nf / D1 * ((-1) - 3 * (D1 * ((-3) / D1 + 4 / (2 * D1))) * c1 / (9 * c1 + 4 * c2 + (3 * c1 + 2 * c2))) ≠ 0) :
    Nf / D1 * (D1 * ((-3) / D1 + 4 / (2 * D1)) * (3 * c1 + 2 * c2) / (9 * c1 + 4 * c2 + (3 * c1 + 2 * c2))) / (Nf / D1 * ((-1) - 3 * (D1 * ((-3) / D1 + 4 / (2 * D1))) * c1 / (9 * c1 + 4 * c2 + (3 * c1 + 2 * c2)))) = 1 / 3 := by
  grind

end IonFluxesAndConcentrationGradientsIn
